import Mathlib

/-!
# Cutting the kernel of incoherent imaging at a finite radius

A lens with a uniformly transmitting, aberration-free disc pupil images a thin mask in incoherent light, treated as a scalar field. The image intensity, in units of the clear-field intensity, is the convolution of the mask's intensity transmission with a kernel that integrates to 1. The kernel is set to zero beyond the radius w, which loses the fraction d of the clear-field intensity. Dividing the cut kernel by 1 − d restores the clear field.

For a given image point, ain and bout are the averages of the mask's intensity transmission inside and outside the circle of radius w, each weighted with the full kernel. The vacuum wavelength is l, the numerical aperture is n, and lengths are measured at wafer scale. For v = 2πnw/l much larger than 1, the leading term of d is taken to be 2/(πv).
-/

open Real

namespace CuttingTheKernelOfIncoherentImaging

/-- The full image intensity (1 − d)·ain + d·bout minus the intensity ain from the cut and rescaled kernel equals the lost clear-field fraction times the difference between the outer and inner average transmissions. -/
theorem full_image_sub_rescaled_cut_image (ain bout d : ℝ) :
    (1 - d) * ain + d * bout - ain = d * (bout - ain) := by
  ring

/-- The leading term 2/(πv) of the lost clear-field fraction, with v = 2πnw/l, equals l/(π²nw) for positive wavelength, numerical aperture and cut radius. -/
theorem leading_loss_eq_wavelength_over_aperture_radius (l n w : ℝ) (hl : 0 < l) (hn : 0 < n) (hw : 0 < w) :
    2 / (π * (2 * π * n * w / l)) = l / (π ^ 2 * n * w) := by
  field_simp

end CuttingTheKernelOfIncoherentImaging
